import Mathlib

/-!
# Sigmoid mask pixel under gradient flow: slope and time integrand

A mask pixel in an imaging optimisation has amplitude transmission m, with m = 0 opaque and m = 1 clear. The optimiser moves an unbounded, dimensionless parameter th, and the transmission follows from it as the sigmoid m = 1/(1 + exp(−s·th)) with steepness s > 0. Gradient flow of the imaging cost C acts on th, and the pull g = −∂C/∂m > 0 is held constant. The transmission then changes in the flow time t at the rate dm/dt = s²·g·m²(1 − m)². The time to climb from one transmission to another is therefore the integral of 1/(m²(1 − m)²) over m, divided by s²·g. The theorems concern the slope of the sigmoid and the integrand of this time integral.
-/

open Real

namespace SigmoidMaskPixelUnderGradientFlow

/-- For positive steepness s and positive parameter th, the derivative of the sigmoid transmission with respect to th is s times the transmission times one minus the transmission. -/
theorem deriv_sigmoid_transmission (s th : ℝ) (hs : 0 < s) (hth : 0 < th) :
    deriv (fun th ↦ 1 / (1 + exp ((-s) * th))) th = s * (1 / (1 + exp ((-s) * th))) * (1 - 1 / (1 + exp ((-s) * th))) := by
  have hder : HasDerivAt (fun th ↦ 1 / (1 + exp ((-s) * th))) _ th :=
    (hasDerivAt_const _ 1).fun_div (((hasDerivAt_id' _).const_mul (-s)).exp.const_add 1) (by positivity)
  rw [hder.deriv]
  field_simp
  ring

/-- For a transmission m > 0 other than 1, the integrand 1/(m²(1 − m)²) is the sum of the partial fractions 1/m², 1/(1 − m)², 2/m and 2/(1 − m). -/
theorem climb_time_integrand_partial_fractions (m : ℝ) (hm : 0 < m) (hne : m ^ 2 * (1 - m) ^ 2 ≠ 0) (hne1 : (1 - m) ^ 2 ≠ 0)
    (hne2 : 1 - m ≠ 0) :
    1 / (m ^ 2 * (1 - m) ^ 2) = 1 / m ^ 2 + 1 / (1 - m) ^ 2 + 2 / m + 2 / (1 - m) := by
  field_simp
  ring

end SigmoidMaskPixelUnderGradientFlow
